import Mathlib

/-!
# Electronic stress and the Ehrenfest force on a basin of a two-harmonic orbital

Two noninteracting electrons of mass m and opposite spin, in a periodic cube of side L, share an orbital proportional to g = 1 + aa·cos(th) − bb·cos(2·th). Here th = qx, q = 2π/L, and the amplitudes satisfy 0 < aa < 4·bb and aa+bb < 1. The density is ρ = ρ₀g², with normalisation constant ρ₀. The potential is v = εg″/g, where ε = ħ²q²/2m and primes denote th-derivatives. The slab between the density minima at x=0 and x=L/2 is a basin.

Fs is the Ehrenfest force density −ρ·dv/dx in units of ρ₀εq. The cosine series in the theorems is gg″−g′², the electronic stress σₓₓ (tension positive) in units of ρ₀ε. This series, the sine series for Fs, and the stress value (1−aa−bb)(4·bb+aa) at x=L/2 are taken as given.
-/

open Real

namespace ElectronicStressAndTheEhrenfestForce

/-- Minus the derivative with respect to th of the cosine series for the stress σₓₓ/(ρ₀ε) equals Fs, the sine series for the Ehrenfest force density in units of ρ₀εq. -/
theorem neg_deriv_stress_eq_force_density (th aa bb Fs : ℝ) (haa : 0 < aa) (hbb : 0 < bb)
    (eFs : Fs = aa * (9 * bb / 2 - 1) * sin th + 8 * bb * sin (2 * th) + 3 * aa * bb / 2 * sin (3 * th)) :
    -deriv (fun th ↦ (-aa ^ 2) - 4 * bb ^ 2 + aa * (9 * bb / 2 - 1) * cos th + 4 * bb * cos (2 * th) + aa * bb / 2 * cos (3 * th)) th = Fs := by
  subst eFs
  have hder : HasDerivAt (fun th ↦ (-aa ^ 2) - 4 * bb ^ 2 + aa * (9 * bb / 2 - 1) * cos th + 4 * bb * cos (2 * th) + aa * bb / 2 * cos (3 * th)) _ th :=
    ((((hasDerivAt_id' _).cos.const_mul (aa * (9 * bb / 2 - 1))).const_add ((-aa ^ 2) - 4 * bb ^ 2)).fun_add (((hasDerivAt_id' _).const_mul 2).cos.const_mul (4 * bb))).fun_add (((hasDerivAt_id' _).const_mul 3).cos.const_mul (aa * bb / 2))
  rw [hder.deriv]
  ring

/-- On the boundary plane th = 0, the cosine series for the stress σₓₓ/(ρ₀ε) takes the value (1 + aa − bb)(4·bb − aa). -/
theorem stress_at_first_density_minimum (aa bb : ℝ) (haa : 0 < aa) (hbb : 0 < bb) :
    (-aa ^ 2) - 4 * bb ^ 2 + aa * (9 * bb / 2 - 1) * cos 0 + 4 * bb * cos (2 * 0) + aa * bb / 2 * cos (3 * 0) = (1 + aa - bb) * (4 * bb - aa) := by
  simp
  ring

/-- The factored expression for the stress on the face x = 0 minus that for the face x = L/2 equals 2·aa·(5·bb − 1), in units of ρ₀ε. -/
theorem stress_difference_between_basin_faces (aa bb : ℝ) (haa : 0 < aa) (hbb : 0 < bb) :
    (1 + aa - bb) * (4 * bb - aa) - (1 - aa - bb) * (4 * bb + aa) = 2 * aa * (5 * bb - 1) := by
  ring

end ElectronicStressAndTheEhrenfestForce
